import Mathlib

/-!
# Stability limit of a resonant-tunnelling diode with delayed response

A resonant-tunnelling diode is modelled for small signals about a bias point. Its junction has capacitance C0 in parallel with a particle current that follows the voltage with time constant t0; the low-frequency differential conductance of this current is −G0. A series resistance R0 and an inductance L0 close the loop. Signals e^(st) then obey a₃s³ + a₂s² + a₁s + a₀ = 0 with a₃ = L0·C0·t0, a₂ = C0(L0 + R0·t0), a₁ = R0·C0 + t0 − L0·G0 and a₀ = 1 − R0·G0.

For R0·G0 < 1, L1 is the critical inductance, at which a₂a₁ = a₃a₀, and u1 is the square of the angular frequency at which the real part of the diode impedance, including R0, vanishes. D0 and b0 are the dimensionless quantities that enter L1 and u1: D0 is the square root, and b0 = 1 + 2·G0·t0/C0.
-/

open Real

namespace StabilityLimitOfAResonantTunnelling

/-- The Hurwitz expression a₂a₁ − a₃a₀ of the circuit's characteristic cubic equals C0 times a quadratic polynomial in the inductance L0. -/
theorem hurwitz_expression_eq_quadratic_in_inductance (t0 C0 G0 R0 L0 : ℝ) (ht0 : 0 < t0) (hC0 : 0 < C0) (hG0 : 0 < G0) (hR0 : 0 < R0)
    (hL0 : 0 < L0) :
    C0 * (L0 + R0 * t0) * (R0 * C0 + t0 - L0 * G0) - L0 * C0 * t0 * (1 - R0 * G0) = C0 * ((-G0) * L0 ^ 2 + R0 * C0 * L0 + R0 * t0 * (R0 * C0 + t0)) := by
  ring

/-- The inductance that cancels the diode's reactance at the squared angular frequency u1, written as R0(C0 + G0·t0 + u1·t0²·C0)/G0, equals the critical inductance L1. -/
theorem reactance_cancelling_inductance_eq_critical_inductance (t0 C0 G0 R0 D0 L1 b0 u1 : ℝ) (ht0 : 0 < t0) (hC0 : 0 < C0) (hG0 : 0 < G0) (hR0 : 0 < R0)
    (eD0 : D0 = √(1 + 4 * G0 * t0 * (R0 * C0 + t0) / (R0 * C0 ^ 2)))
    (eL1 : L1 = R0 * C0 * (1 + D0) / (2 * G0)) (eb0 : b0 = 1 + 2 * G0 * t0 / C0)
    (eu1 : u1 = (D0 - b0) / (2 * t0 ^ 2)) :
    R0 * (C0 + G0 * t0 + u1 * t0 ^ 2 * C0) / G0 = L1 := by
  subst eu1 eb0 eL1 eD0
  field_simp
  ring

end StabilityLimitOfAResonantTunnelling
